import Mathlib

/-!
# Supply-pressure effect of an unbalanced gas regulator

A spring-loaded gas regulator has an unbalanced poppet, pushed shut by the supply pressure and joined to a diaphragm by a stem. These parts move rigidly, in equilibrium, without friction or weight. Chamber pressures are uniform, effective areas constant, and springs and diaphragm linearly elastic. Forces count positive toward opening.

sA is the effective seat area, dA the effective diaphragm area, tA the stem cross-section, xs the poppet lift, f0 the net spring preload, and ks the total stiffness of springs and diaphragm. qa, qi and qo are the absolute ambient, supply and delivery pressures; u1 and u2 are two supply pressures. Equilibrium means that the net force f0 − ks·xs + qa·dA − qo·(dA−sA) − qi·sA vanishes.

For constant, choked mass flow of an ideal gas at fixed supply temperature, the lift is taken as bs/qi, where bs is a constant.
-/

open Real

namespace SupplyPressureEffectOfAnUnbalanced

/-- In the sum of the elastic force and the pressure forces on both sides of the diaphragm and the poppet, the stem cross-section cancels, leaving f0 − ks·xs + qa·dA − qo·(dA − sA) − qi·sA. -/
theorem stem_area_cancels_in_net_force (sA dA tA f0 ks xs qa qi qo : ℝ) (hsA : 0 < sA) (hdA : 0 < dA) (htA : 0 < tA)
    (hf0 : 0 < f0) (hks : 0 < ks) (hxs : 0 < xs) (hqa : 0 < qa) (hqi : 0 < qi) (hqo : 0 < qo) :
    f0 - ks * xs + qa * dA - qo * (dA - tA) + qo * (sA - tA) - qi * sA = f0 - ks * xs + qa * dA - qo * (dA - sA) - qi * sA := by
  ring

/-- At fixed pressures, the work done by the elastic and pressure forces in opening the poppet to lift xs has a derivative with respect to xs equal to the net force. -/
theorem lift_derivative_of_work_eq_net_force (sA dA f0 ks xs qa qi qo : ℝ) (hsA : 0 < sA) (hdA : 0 < dA) (hf0 : 0 < f0) (hks : 0 < ks)
    (hxs : 0 < xs) (hqa : 0 < qa) (hqi : 0 < qi) (hqo : 0 < qo) :
    deriv (fun xs ↦ f0 * xs - ks * xs ^ 2 / 2 + qa * dA * xs + qo * (sA * xs - dA * xs) - qi * sA * xs) xs = f0 - ks * xs + qa * dA - qo * (dA - sA) - qi * sA := by
  have hder : HasDerivAt (fun xs ↦ f0 * xs - ks * xs ^ 2 / 2 + qa * dA * xs + qo * (sA * xs - dA * xs) - qi * sA * xs) _ xs :=
    (((((hasDerivAt_id' _).const_mul f0).fun_sub ((((hasDerivAt_id' _).fun_pow 2).const_mul ks).div_const 2)).fun_add ((hasDerivAt_id' _).const_mul (qa * dA))).fun_add ((((hasDerivAt_id' _).const_mul sA).fun_sub ((hasDerivAt_id' _).const_mul dA)).const_mul qo)).fun_sub ((hasDerivAt_id' _).const_mul (qi * sA))
  rw [hder.deriv]
  ring

/-- When the supply and delivery pressures both equal the ambient pressure, the pressure forces on the moving parts sum to zero. -/
theorem pressure_forces_cancel_at_uniform_pressure (sA dA qa : ℝ) (hsA : 0 < sA) (hdA : 0 < dA) (hqa : 0 < qa) :
    qa * dA - qa * (dA - sA) - qa * sA = 0 := by
  ring

/-- For dA ≠ sA, the delivery pressure (f0 + qa·dA)/(dA − sA) − sA·qi/(dA − sA) − ks·xs/(dA − sA) makes the net force vanish. -/
theorem delivery_pressure_formula_satisfies_force_balance (sA dA f0 ks xs qa qi : ℝ) (hsA : 0 < sA) (hdA : 0 < dA) (hf0 : 0 < f0) (hks : 0 < ks)
    (hxs : 0 < xs) (hqa : 0 < qa) (hqi : 0 < qi) (hne : dA - sA ≠ 0) :
    f0 - ks * xs + qa * dA - ((f0 + qa * dA) / (dA - sA) - sA / (dA - sA) * qi - ks * xs / (dA - sA)) * (dA - sA) - qi * sA = 0 := by
  field_simp
  ring

/-- At fixed lift and for dA ≠ sA, the derivative of the equilibrium delivery pressure with respect to the supply pressure is −sA/(dA − sA). -/
theorem delivery_pressure_slope_at_fixed_lift (sA dA f0 ks xs qa qi : ℝ) (hsA : 0 < sA) (hdA : 0 < dA) (hf0 : 0 < f0) (hks : 0 < ks)
    (hxs : 0 < xs) (hqa : 0 < qa) (hqi : 0 < qi) (hne : dA - sA ≠ 0) :
    deriv (fun qi ↦ (f0 - ks * xs + qa * dA - qi * sA) / (dA - sA)) qi = (-sA) / (dA - sA) := by
  have hder : HasDerivAt (fun qi ↦ (f0 - ks * xs + qa * dA - qi * sA) / (dA - sA)) _ qi :=
    (((hasDerivAt_id' _).mul_const sA).const_sub (f0 - ks * xs + qa * dA)).div_const (dA - sA)
  rw [hder.deriv]
  ring

/-- With the lift bs/qi of a fixed choked flow and for dA ≠ sA, the derivative of the equilibrium delivery pressure with respect to the supply pressure is the fixed-lift slope −sA/(dA − sA) times 1 − ks·bs/(sA·qi²). -/
theorem delivery_pressure_slope_at_fixed_flow (sA dA f0 ks qa qi bs : ℝ) (hsA : 0 < sA) (hdA : 0 < dA) (hf0 : 0 < f0) (hks : 0 < ks)
    (hqa : 0 < qa) (hqi : 0 < qi) (hbs : 0 < bs) (hne : dA - sA ≠ 0) :
    deriv (fun qi ↦ (f0 - ks * bs / qi + qa * dA - qi * sA) / (dA - sA)) qi = (-sA) / (dA - sA) * (1 - ks * bs / sA / qi ^ 2) := by
  have hder : HasDerivAt (fun qi ↦ (f0 - ks * bs / qi + qa * dA - qi * sA) / (dA - sA)) _ qi :=
    (((((hasDerivAt_const _ (ks * bs)).fun_div (hasDerivAt_id' _) (by positivity)).const_sub f0).add_const (qa * dA)).fun_sub ((hasDerivAt_id' _).mul_const sA)).div_const (dA - sA)
  rw [hder.deriv]
  field_simp
  ring

/-- With the lift equal to bs divided by the supply pressure and for dA ≠ sA, a change of supply pressure from u1 to u2 changes the equilibrium delivery pressure by [sA/(dA − sA)]·(u1 − u2)·[1 − ks·bs/(sA·u1·u2)]. -/
theorem delivery_pressure_change_at_fixed_flow (sA dA f0 ks qa bs u1 u2 : ℝ) (hsA : 0 < sA) (hdA : 0 < dA) (hf0 : 0 < f0) (hks : 0 < ks)
    (hqa : 0 < qa) (hbs : 0 < bs) (hu1 : 0 < u1) (hu2 : 0 < u2) (hne : dA - sA ≠ 0) :
    (f0 - ks * bs / u2 + qa * dA - u2 * sA) / (dA - sA) - (f0 - ks * bs / u1 + qa * dA - u1 * sA) / (dA - sA) = sA / (dA - sA) * (u1 - u2) * (1 - ks * bs / sA / (u1 * u2)) := by
  field_simp
  ring

end SupplyPressureEffectOfAnUnbalanced
